import Mathlib

/-!
# Green function of a dimerised chain: the quadratic equation and its discriminant

Dimerised polyacetylene is modelled as a semi-infinite chain with one orthonormal orbital per site, fixed atoms and no electron interaction. Starting from the end site, the nearest-neighbour hoppings alternate as p1, p2 and the site energies as +d, −d. The variable z is the energy, and y stands for a value of the end-site Green function g(z) = ⟨0|(z − H)⁻¹|0⟩, where H is the Hamiltonian. Removing two sites leaves the same chain, so the continued fraction for g closes on itself: y = 1/(z − d − p1²/(z + d − p2²·y)). The two bands have outer edges ±W/2 and inner edges ±G/2, where W²/4 = d² + (p1 + p2)² and G²/4 = d² + (p1 − p2)². In the theorems, z, d, p1, p2 and y are positive real numbers.
-/

open Real

namespace GreenFunctionOfADimerisedChain

/-- If both denominators of the two-step continued fraction are nonzero, the difference between y and that fraction, multiplied by (z − d)(z + d − p2²·y) − p1², equals minus the quadratic p2²(z − d)y² − (z² − d² − p1² + p2²)y + (z + d). -/
theorem continued_fraction_residual_times_denominator_eq_neg_quadratic (z d p1 p2 y : ℝ) (hz : 0 < z) (hd : 0 < d) (hp1 : 0 < p1) (hp2 : 0 < p2) (hy : 0 < y)
    (hne : z - d - p1 ^ 2 / (z + d - p2 ^ 2 * y) ≠ 0) (hne1 : z + d - p2 ^ 2 * y ≠ 0) :
    (y - 1 / (z - d - p1 ^ 2 / (z + d - p2 ^ 2 * y))) * ((z - d) * (z + d - p2 ^ 2 * y) - p1 ^ 2) = -(p2 ^ 2 * (z - d) * y ^ 2 - (z ^ 2 - d ^ 2 - p1 ^ 2 + p2 ^ 2) * y + (z + d)) := by
  grind

/-- The discriminant of the quadratic in y for the end-site Green function factors as (z² − d² − (p1 + p2)²)(z² − d² − (p1 − p2)²), which in terms of the band edges is (z² − W²/4)(z² − G²/4). -/
theorem discriminant_factors_at_band_edges (z d p1 p2 : ℝ) (hz : 0 < z) (hd : 0 < d) (hp1 : 0 < p1) (hp2 : 0 < p2) :
    (z ^ 2 - d ^ 2 - p1 ^ 2 + p2 ^ 2) ^ 2 - 4 * p2 ^ 2 * (z ^ 2 - d ^ 2) = (z ^ 2 - d ^ 2 - (p1 + p2) ^ 2) * (z ^ 2 - d ^ 2 - (p1 - p2) ^ 2) := by
  ring

end GreenFunctionOfADimerisedChain
